import Mathlib

/-!
# Remote gate roughness with a finite screening length in the gate

A rough metal gate lies above an oxide (mean thickness t, permittivity eo) on silicon, treated as a dielectric of permittivity es. The roughness has wavenumber q and small amplitude D; the mean oxide field F is fixed. The gate is a linear Thomas–Fermi metal with background permittivity em and screening length lam. To leading order its potential is ps·exp(−z/lam), where ps is the surface potential and z the normal distance into the metal. Screening enters the oxide boundary condition through the length ell1 = (eo/em)·lam. Write Cq = cosh(q·t) + (es/eo)·sinh(q·t) and Sq = sinh(q·t) + (es/eo)·cosh(q·t). To first order in D and lam, the electron energy amplitude at the silicon surface is U = eFD/(Cq + ell1·q·Sq), with e the elementary charge; ell1 = 0 gives the ideal metal. These expressions are taken as given.
-/

open Real

namespace RemoteGateRoughnessWithAFinite

/-- For the screened potential ps·exp(−z/lam), the metal's permittivity times the inward normal derivative of the potential at the gate surface z = 0 equals −em·ps/lam. -/
theorem permittivity_times_potential_slope_at_gate_surface (em lam ps : ℝ) (hem : 0 < em) (hlam : 0 < lam) (hps : 0 < ps) :
    em * deriv (fun z ↦ ps * exp ((-z) / lam)) 0 = (-em) * ps / lam := by
  have hder : HasDerivAt (fun z ↦ ps * exp ((-z) / lam)) _ 0 :=
    ((hasDerivAt_id' _).fun_neg.div_const lam).exp.const_mul ps
  rw [hder.deriv]
  simp
  ring

/-- The derivative of the amplitude factor U/(eFD) = 1/(Cq + ell1·q·Sq) with respect to the length ell1, at the ideal-metal value ell1 = 0, equals −q·Sq/Cq². -/
theorem amplitude_factor_slope_in_screening_at_ideal_gate (q t es eo Cq Sq : ℝ) (hq : 0 < q) (ht : 0 < t) (hes : 0 < es) (heo : 0 < eo)
    (hne : cosh (q * t) + es / eo * sinh (q * t) + 0 * q * (sinh (q * t) + es / eo * cosh (q * t)) ≠ 0)
    (eCq : Cq = cosh (q * t) + es / eo * sinh (q * t))
    (eSq : Sq = sinh (q * t) + es / eo * cosh (q * t)) :
    deriv (fun ell1 ↦ 1 / (cosh (q * t) + es / eo * sinh (q * t) + ell1 * q * (sinh (q * t) + es / eo * cosh (q * t)))) 0 = (-q) * Sq / Cq ^ 2 := by
  subst eSq eCq
  have hder : HasDerivAt (fun ell1 ↦ 1 / (cosh (q * t) + es / eo * sinh (q * t) + ell1 * q * (sinh (q * t) + es / eo * cosh (q * t)))) _ 0 :=
    (hasDerivAt_const _ 1).fun_div ((((hasDerivAt_id' _).mul_const q).mul_const (sinh (q * t) + es / eo * cosh (q * t))).const_add (cosh (q * t) + es / eo * sinh (q * t))) (by positivity)
  rw [hder.deriv]
  ring

/-- The derivative of Cq, the denominator of the ideal-gate amplitude, with respect to the oxide thickness t equals q·Sq. -/
theorem ideal_gate_denominator_derivative_in_oxide_thickness (q t es eo Sq : ℝ) (hq : 0 < q) (ht : 0 < t) (hes : 0 < es) (heo : 0 < eo)
    (eSq : Sq = sinh (q * t) + es / eo * cosh (q * t)) :
    deriv (fun t ↦ cosh (q * t) + es / eo * sinh (q * t)) t = q * Sq := by
  subst eSq
  have hder : HasDerivAt (fun t ↦ cosh (q * t) + es / eo * sinh (q * t)) _ t :=
    ((hasDerivAt_id' _).const_mul q).cosh.fun_add (((hasDerivAt_id' _).const_mul q).sinh.const_mul (es / eo))
  rw [hder.deriv]
  ring

end RemoteGateRoughnessWithAFinite
